import Mathlib

/-!
# Two-level closed shell in RPA with exchange: mode frequencies and the unrestricted Hartree–Fock energy

Two electrons occupy two real orbitals, φ₁ even and φ₂ odd (atomic units). RPA with exchange is the linear response of the restricted Hartree–Fock (RHF) determinant φ₁². Its one singlet and three triplet modes have squared frequencies A²−B², where A and B are the diagonal and coupling elements of each mode.

h1, h2 are the one-electron energies; J1=(11|11), J2=(22|22), Jj=(11|22) are Coulomb integrals; Kk=(12|12) is the exchange integral. Dd and Dh both denote the Hartree–Fock orbital gap; Mh=h2−h1+Jj−J1 and Gh=J1+J2−2Jj. The coupling strength lam scales Jj and Kk at fixed gap, giving squared singlet and triplet frequencies wS2l and wT2l.

Unrestricted (UHF) determinants mix in φ₂ with occupation n per spin and opposite signs for the two spins, changing the energy by 2(Dh−Jj−Kk)n+(Gh+4Kk)n².

The Hubbard dimer, with hopping tt and on-site repulsion Uu, has gap 2tt and J1=J2=Jj=Kk=Uu/2.
-/

open Real

namespace TwoLevelClosedShellInRpa

/-- For the singlet mode at coupling strength lam, with A = Dd + lam·(2Kk − Jj) and B = lam·Kk, A² − B² equals wS2l = [Dd − lam·(Jj − Kk)]·[Dd − lam·(Jj − 3Kk)]. -/
theorem singlet_frequency_squared_factorises (Dd Jj Kk lam wS2l : ℝ) (hDd : 0 < Dd) (hJj : 0 < Jj) (hKk : 0 < Kk) (hlam : 0 < lam)
    (ewS2l : wS2l = (Dd - lam * (Jj - Kk)) * (Dd - lam * (Jj - 3 * Kk))) :
    (Dd + lam * (2 * Kk - Jj)) ^ 2 - (lam * Kk) ^ 2 = wS2l := by
  subst ewS2l
  ring

/-- For a triplet mode at coupling strength lam, with A = Dd − lam·Jj and B = ∓lam·Kk, A² − B² equals wT2l = [Dd − lam·(Jj − Kk)]·[Dd − lam·(Jj + Kk)]. -/
theorem triplet_frequency_squared_factorises (Dd Jj Kk lam wT2l : ℝ) (hDd : 0 < Dd) (hJj : 0 < Jj) (hKk : 0 < Kk) (hlam : 0 < lam)
    (ewT2l : wT2l = (Dd - lam * (Jj - Kk)) * (Dd - lam * (Jj + Kk))) :
    (Dd - lam * Jj) ^ 2 - (lam * Kk) ^ 2 = wT2l := by
  subst ewT2l
  ring

/-- At the occupation n = (Jj + Kk − Dh)/(Gh + 4Kk), the energy change 2(Dh − Jj − Kk)n + (Gh + 4Kk)n² equals −(Jj + Kk − Dh)²/(Gh + 4Kk). The one-electron energies and the integrals are taken positive, and Gh + 4Kk nonzero. -/
theorem uhf_energy_relative_to_rhf (Jj Kk h1 h2 J1 J2 Dh Gh : ℝ) (hJj : 0 < Jj) (hKk : 0 < Kk) (hh1 : 0 < h1) (hh2 : 0 < h2)
    (hJ1 : 0 < J1) (hJ2 : 0 < J2) (hne : Gh + 4 * Kk ≠ 0)
    (eDh : Dh = h2 + 2 * Jj - Kk - (h1 + J1)) (eGh : Gh = J1 + J2 - 2 * Jj) :
    2 * (h2 + 2 * Jj - Kk - (h1 + J1) - Jj - Kk) * ((Jj + Kk - Dh) / (Gh + 4 * Kk)) + (J1 + J2 - 2 * Jj + 4 * Kk) * ((Jj + Kk - Dh) / (Gh + 4 * Kk)) ^ 2 = (-(Jj + Kk - Dh) ^ 2) / (Gh + 4 * Kk) := by
  subst eGh eDh
  field_simp
  ring

/-- For the Hubbard dimer, the squared singlet frequency at full coupling, (Dd − Jj + Kk)(Dd − Jj + 3Kk), equals 2tt·(2tt + Uu). -/
theorem hubbard_singlet_frequency_squared (tt Uu : ℝ) (htt : 0 < tt) (hUu : 0 < Uu) :
    (2 * tt - Uu / 2 + Uu / 2) * (2 * tt - Uu / 2 + 3 * (Uu / 2)) = 2 * tt * (2 * tt + Uu) := by
  ring

/-- For the Hubbard dimer, the squared triplet frequency at full coupling, (Dd − Jj + Kk)(Dd − Jj − Kk), equals 2tt·(2tt − Uu). -/
theorem hubbard_triplet_frequency_squared (tt Uu : ℝ) (htt : 0 < tt) (hUu : 0 < Uu) :
    (2 * tt - Uu / 2 + Uu / 2) * (2 * tt - Uu / 2 - Uu / 2) = 2 * tt * (2 * tt - Uu) := by
  ring

/-- For the Hubbard dimer at full coupling, the diagonal elements A of the singlet mode and the three triplet modes add up to 8tt − Uu. -/
theorem hubbard_sum_of_diagonal_elements (tt Uu : ℝ) (htt : 0 < tt) (hUu : 0 < Uu) :
    2 * tt - Uu / 2 + Uu / 2 + Uu / 2 + 3 * (2 * tt - Uu / 2 + Uu / 2 - Uu / 2) = 8 * tt - Uu := by
  ring

/-- For the Hubbard dimer, the UHF energy expression, the RHF energy −2tt + Uu/2 minus (Uu − 2tt)²/(2Uu), equals −2tt²/Uu. -/
theorem hubbard_uhf_energy (tt Uu : ℝ) (htt : 0 < tt) (hUu : 0 < Uu) :
    (-2) * tt + Uu / 2 - (Uu - 2 * tt) ^ 2 / (2 * Uu) = (-2) * tt ^ 2 / Uu := by
  field_simp
  ring

end TwoLevelClosedShellInRpa
